import Mathlib

/-!
# Shear, thinning and ripple decay in a spin-coated film

A Newtonian liquid adhesive of constant density, viscosity and surface tension is spun over a wafer with shallow topography that varies along the radius. The film is thin compared with the lateral scale, and the wavelength is short compared with the radius. Evaporation, inertia, the Coriolis force, gravity and air drag are neglected. The liquid sticks to the substrate, and its free surface carries no shear.

z is the height above the local substrate surface, H the local film thickness and hm the mean film thickness. G is the total radial driving force per volume, centrifugal plus capillary, and is constant across the film. eta is the viscosity, rho the density, g the surface tension, om the angular speed, rr the distance from the rotation axis and k the wavenumber of the topography.
-/

open Real

namespace ShearThinningAndRippleDecayIn

/-- The radial velocity profile G/eta · (H·z − z²/2) has the derivative G·(H − z)/eta with respect to the height z. -/
theorem shear_rate_of_film_velocity_profile (z eta G H : ℝ) (hz : 0 < z) (heta : 0 < eta) (hG : 0 < G) (hH : 0 < H) :
    deriv (fun z ↦ G / eta * (H * z - z ^ 2 / 2)) z = G * (H - z) / eta := by
  have hder : HasDerivAt (fun z ↦ G / eta * (H * z - z ^ 2 / 2)) _ z :=
    (((hasDerivAt_id' _).const_mul H).fun_sub (((hasDerivAt_id' _).fun_pow 2).div_const 2)).const_mul (G / eta)
  rw [hder.deriv]
  ring

/-- For a flat film with the radial flux rho·om²·rr·hm³/(3·eta) per unit width, the negative divergence of the flux in polar coordinates is −2·rho·om²·hm³/(3·eta). -/
theorem flat_film_thinning_from_radial_flux (eta hm rr rho om : ℝ) (heta : 0 < eta) (hhm : 0 < hm) (hrr : 0 < rr) (hrho : 0 < rho)
    (hom : 0 < om) :
    (-deriv (fun rr ↦ rr * rho * om ^ 2 * rr * hm ^ 3 / (3 * eta)) rr) / rr = (-2) * rho * om ^ 2 * hm ^ 3 / (3 * eta) := by
  have hder : HasDerivAt (fun rr ↦ rr * rho * om ^ 2 * rr * hm ^ 3 / (3 * eta)) _ rr :=
    (((((hasDerivAt_id' _).mul_const rho).mul_const (om ^ 2)).fun_mul (hasDerivAt_id' _)).mul_const (hm ^ 3)).div_const (3 * eta)
  rw [hder.deriv]
  field_simp
  ring

/-- The ratio of the ripple decay rate g·hm³·k⁴/(3·eta) to the relative thinning rate 2·rho·om²·hm²/(3·eta) equals 3/2 · N·k·rr, where N = g·hm·k³/(3·rho·om²·rr). -/
theorem ripple_decay_to_thinning_rate_ratio (g eta hm k rr rho om : ℝ) (hg : 0 < g) (heta : 0 < eta) (hhm : 0 < hm) (hk : 0 < k)
    (hrr : 0 < rr) (hrho : 0 < rho) (hom : 0 < om) :
    g * hm ^ 3 * k ^ 4 / (3 * eta) / (2 * rho * om ^ 2 * hm ^ 2 / (3 * eta)) = 3 / 2 * (g * hm * k ^ 3 / (3 * rho * om ^ 2 * rr)) * k * rr := by
  field_simp

end ShearThinningAndRippleDecayIn
